import Mathlib

/-!
# Thermophoretic particle transport above a hot wafer

Tungsten particles are suspended in a gas in axisymmetric stagnation flow onto a hot wafer. At height z above the wafer and distance r from the symmetry axis, the gas velocity has the radial component b·r·z and the axial component −b·z², with a constant b. Thermophoresis adds a uniform velocity Vs away from the wafer, and a particle moves with the sum of both velocities.

The axial particle velocity vanishes at the height d = √(Vs/b). Without diffusion, zt is the height at time t of a particle that starts at z₀ > d, and q = (z₀ − d)/(z₀ + d). With diffusion, Ds is the uniform particle diffusivity, and g is the derivative of the steady number density with respect to z, up to a constant factor. The scaled height is s = z/d.
-/

open Real

namespace ThermophoreticParticleTransportAboveAHot

/-- The particle velocity with radial component b·r·z and axial component Vs − b·z² has zero divergence in cylindrical coordinates. -/
theorem particle_velocity_divergence_eq_zero (z r b Vs : ℝ) (hz : 0 < z) (hr : 0 < r) (hb : 0 < b) (hVs : 0 < Vs) :
    deriv (fun r ↦ r * (b * r * z)) r / r + deriv (fun z ↦ Vs - b * z ^ 2) z = 0 := by
  have hder1 : HasDerivAt (fun r ↦ r * (b * r * z)) _ r :=
    (hasDerivAt_id' _).fun_mul (((hasDerivAt_id' _).const_mul b).mul_const z)
  have hder2 : HasDerivAt (fun z ↦ Vs - b * z ^ 2) _ z :=
    (((hasDerivAt_id' _).fun_pow 2).const_mul b).const_sub Vs
  rw [hder1.deriv, hder2.deriv]
  field_simp
  ring

/-- The explicit height zt as a function of time satisfies the axial equation of motion dz/dt = b·(d² − z²). -/
theorem particle_height_satisfies_axial_motion (t d b q zt : ℝ) (ht : 0 < t) (hd : 0 < d) (hb : 0 < b) (hq : 0 < q)
    (hne : 1 - q * exp ((-2) * b * d * t) ≠ 0)
    (ezt : zt = d * (1 + q * exp ((-2) * b * d * t)) / (1 - q * exp ((-2) * b * d * t))) :
    deriv (fun t ↦ d * (1 + q * exp ((-2) * b * d * t)) / (1 - q * exp ((-2) * b * d * t))) t = b * (d ^ 2 - zt ^ 2) := by
  subst ezt
  have hder : HasDerivAt (fun t ↦ d * (1 + q * exp ((-2) * b * d * t)) / (1 - q * exp ((-2) * b * d * t))) _ t :=
    (((((hasDerivAt_id' _).const_mul ((-2) * b * d)).exp.const_mul q).const_add 1).const_mul d).fun_div ((((hasDerivAt_id' _).const_mul ((-2) * b * d)).exp.const_mul q).const_sub 1) hne
  rw [hder.deriv]
  grind

/-- The exponential form g of the density gradient satisfies the steady drift-diffusion equation Ds·dg/dz = (Vs − b·z²)·g. -/
theorem density_gradient_satisfies_steady_diffusion_equation (z b Vs Ds g : ℝ) (hz : 0 < z) (hb : 0 < b) (hVs : 0 < Vs) (hDs : 0 < Ds)
    (eg : g = exp ((Vs * z - b * z ^ 3 / 3) / Ds)) :
    Ds * deriv (fun z ↦ exp ((Vs * z - b * z ^ 3 / 3) / Ds)) z = (Vs - b * z ^ 2) * g := by
  subst eg
  have hder : HasDerivAt (fun z ↦ exp ((Vs * z - b * z ^ 3 / 3) / Ds)) _ z :=
    ((((hasDerivAt_id' _).const_mul Vs).fun_sub ((((hasDerivAt_id' _).fun_pow 3).const_mul b).div_const 3)).div_const Ds).exp
  rw [hder.deriv]
  field_simp
  ring

/-- The scaled exponent s − s³/3 of the density gradient, less its value 2/3 at s = 1, equals −(s − 1)²·(s + 2)/3. -/
theorem scaled_exponent_sub_value_at_edge (s : ℝ) (hs : 0 < s) :
    s - s ^ 3 / 3 - 2 / 3 = (-(s - 1) ^ 2) * (s + 2) / 3 := by
  ring

end ThermophoreticParticleTransportAboveAHot
